import Mathlib

/-!
# Pressure and Composition in the Ammonia Equilibrium

The reaction N₂ + 3 H₂ = 2 NH₃ takes place in a real-gas mixture at fixed temperature. The model gives each species the partial molar volume th/q + bᵢ, where q is the pressure, th is the gas constant times the temperature, and b1, b2, b3 are constants for N₂, H₂ and NH₃, here taken as positive. At fixed composition, the pressure-dependent part of the chemical potential of N₂ is th · log q + b1 · q. Kₓ is the equilibrium constant in mole fractions; up to a factor independent of pressure, it is exp(−(2 · b3 − b1 − 3 · b2) · q/th) · q². For a feed of N₂ and H₂ in the ratio 1:3, a is the extent of reaction divided by the initial amount of N₂.
-/

open Real

namespace PressureAndCompositionInTheAmmonia

/-- At fixed temperature and composition, the derivative of the chemical potential of N₂ with respect to pressure is its partial molar volume, th/q + b1. -/
theorem deriv_chemical_potential_eq_partial_molar_volume (q th b1 : ℝ) (hq : 0 < q) (hth : 0 < th) (hb1 : 0 < b1) :
    deriv (fun q ↦ th * log q + b1 * q) q = th / q + b1 := by
  have hder : HasDerivAt (fun q ↦ th * log q + b1 * q) _ q :=
    (((hasDerivAt_id' _).log (by positivity)).const_mul th).fun_add ((hasDerivAt_id' _).const_mul b1)
  rw [hder.deriv]
  ring

/-- For the 1:3 feed, the squared mole fraction of NH₃ divided by the mole fraction of N₂ and the cube of that of H₂ equals 16 · a² · (2 − a)² / (27 · (1 − a)⁴). -/
theorem mole_fraction_quotient_eq_function_of_extent (a : ℝ) (ha : 0 < a) (hne : (1 - a) / (4 - 2 * a) * (3 * (1 - a) / (4 - 2 * a)) ^ 3 ≠ 0)
    (hne1 : 4 - 2 * a ≠ 0) (hne2 : 27 * (1 - a) ^ 4 ≠ 0) :
    (2 * a / (4 - 2 * a)) ^ 2 / ((1 - a) / (4 - 2 * a) * (3 * (1 - a) / (4 - 2 * a)) ^ 3) = 16 * a ^ 2 * (2 - a) ^ 2 / (27 * (1 - a) ^ 4) := by
  field_simp
  ring

end PressureAndCompositionInTheAmmonia
